# Halley's step keeps a unitary unitary when its denominator is invertible; Newton's step makes it self-adjoint

Take the phase \(u=e^{i\pi/4}\), so that \(u^2=i\). The number \(u(3+u^2)/(1+3u^2)=u(3+i)/(1+3i)\) has modulus 1, because \(|3+i|=|1+3i|=\sqrt{10}\). The average \((u+u^{-1})/2=1/\sqrt2\) is real and has left the unit circle. The problems below replace \(u\) by an element \(U\) of an algebra with adjoint \(U^*\), where \(U^*U=UU^*=1\).

Both formulas are iteration steps for the matrix sign function, from which the zero-temperature one-particle density matrix of a non-interacting or mean-field Hamiltonian can be built when the chemical potential lies in a gap of the spectrum. The input there is the Hamiltonian matrix minus the chemical potential times the identity. In an orthonormal basis it is Hermitian and usually not unitary, so the results describe the structure of the steps; convergence and rounding errors are not treated.

```lean
import Mathlib

namespace HalleyUnitary

noncomputable section
```

Write \(N=U(3+U^2)\) and \(D=1+3U^2\). The Halley step is \(H(U)=ND^{-1}\).

```lean
/-- The Halley step `U (3 + U²) (1 + 3U²)⁻¹` for the sign function. -/
def halleyStep {A : Type*} [Ring A] (U : A) : A :=
  U * (3 + U ^ 2) * Ring.inverse (1 + 3 * U ^ 2)
```

The Newton step is \(M(U)=(U+U^{-1})/2\). The code takes the factor \(\tfrac12\) from the complex scalars.

```lean
/-- The Newton step `(U + U⁻¹) / 2` for the sign function. -/
def newtonStep {A : Type*} [Ring A] [Algebra ℂ A] (U : A) : A :=
  (1 / 2 : ℂ) • (U + Ring.inverse U)
```

In Lean, `star U` is \(U^*\), and `U ∈ unitary A` means both \(U^*U=1\) and \(UU^*=1\). `Ring.inverse` is the true inverse of an invertible element and 0 otherwise, so invertibility must be assumed or proved. Parts (a) to (c) hold in any ring with an adjoint, without a norm.

**(a)** Show that the squares of \(U\) and its adjoint cancel:
\[U^2(U^*)^2=1.\]

*Solution.* \(U^2(U^*)^2=U(UU^*)U^*=UU^*=1\).

```lean
section StarRing

variable {A : Type*} [Ring A] [StarRing A]

/-- For a unitary `U`, the square of `U` times the square of its adjoint is the identity. -/
theorem sq_mul_star_sq {U : A} (hU : U ∈ unitary A) : U ^ 2 * star U ^ 2 = 1 := by
  have h : star U * U = 1 ∧ U * star U = 1 := hU
  calc U ^ 2 * star U ^ 2 = U * (U * star U) * star U := by
        simp only [pow_two, mul_assoc]
    _ = 1 := by rw [h.2, mul_one, h.2]
```

**(b)** Express the Halley numerator through the adjoint of the denominator:
\[N=U^3D^*.\]

*Solution.* Since \(D^*=1+3(U^*)^2\), part (a) gives \(U^3D^*=U^3+3U\,U^2(U^*)^2=U^3+3U=N\).

```lean
/-- For a unitary `U`, the Halley numerator is `U³` times the adjoint of the denominator. -/
theorem halley_numerator_eq {U : A} (hU : U ∈ unitary A) :
    U * (3 + U ^ 2) = U ^ 3 * star (1 + 3 * U ^ 2) := by
  have hs : star (1 + 3 * U ^ 2) = 1 + star U ^ 2 * 3 := by
    simp only [star_mul, star_add, star_pow, star_one, star_ofNat]
  have h3 : U ^ 3 * (star U ^ 2 * 3) = U * 3 := by
    calc U ^ 3 * (star U ^ 2 * 3) = U * (U ^ 2 * star U ^ 2) * 3 := by
          rw [pow_succ' U 2]
          simp only [mul_assoc]
      _ = U * 3 := by rw [sq_mul_star_sq hU, mul_one]
  rw [hs, mul_add, mul_add, mul_one, h3, ← pow_succ' U 2, add_comm]
```

**(c)** Let \(D\) be invertible. Show that the Halley step is unitary:
\[H(U)^*H(U)=H(U)H(U)^*=1.\]

*Solution.* Expand both products, using \(U^*U=1\):
\[N^*N=(3+(U^*)^2)(3+U^2)=10+3U^2+3(U^*)^2,\]
\[D^*D=(1+3(U^*)^2)(1+3U^2)=10+3U^2+3(U^*)^2.\]
With \(V=D^{-1}\) and \(H=NV\),
\[H^*H=V^*N^*NV=V^*D^*DV=(DV)^*(DV)=1.\]
By (b), \(H=U^3D^*V\) is a product of invertible elements. Cancelling \(H\) on the right in \(HH^*H=H\) gives \(HH^*=1\).

In the code, `hN` is the equality of the two expansions, `aux` the passage to \(H^*H=1\), and `hH` the invertibility of \(H\).

```lean
/-- The Halley step of a unitary element is unitary whenever `1 + 3U²` is invertible. -/
theorem halleyStep_mem_unitary {U : A} (hU : U ∈ unitary A)
    (hD : IsUnit (1 + 3 * U ^ 2)) : halleyStep U ∈ unitary A := by
  have h : star U * U = 1 ∧ U * star U = 1 := hU
  have hSU : star U ^ 2 * U ^ 2 = 1 := by
    calc star U ^ 2 * U ^ 2 = star U * (star U * U) * U := by
          simp only [pow_two, mul_assoc]
      _ = 1 := by rw [h.1, mul_one, h.1]
  have hDV := Ring.mul_inverse_cancel _ hD
  have hVD := Ring.inverse_mul_cancel _ hD
  -- the numerator N and the denominator D satisfy N*N = D*D, with * the adjoint
  have hN : star (U * (3 + U ^ 2)) * (U * (3 + U ^ 2))
      = star (1 + 3 * U ^ 2) * (1 + 3 * U ^ 2) := by
    simp only [star_mul, star_add, star_pow, star_one, star_ofNat]
    have e3 : (3 : A) = 1 + 1 + 1 := by norm_num
    rw [e3]
    linear_combination (norm := noncomm_ring)
      (1 + 1 + 1 + star U ^ 2) * h.1 * (1 + 1 + 1 + U ^ 2) - 8 * hSU
  have aux : ∀ N D V : A, star N * N = star D * D → D * V = 1 →
      star (N * V) * (N * V) = 1 := by
    intro N D V h1 h2
    calc star (N * V) * (N * V) = star V * (star N * N) * V := by
          rw [star_mul]
          simp only [mul_assoc]
      _ = star (D * V) * (D * V) := by
          rw [h1, star_mul]
          simp only [mul_assoc]
      _ = 1 := by rw [h2, star_one, one_mul]
  have hleft : star (halleyStep U) * halleyStep U = 1 := aux _ _ _ hN hDV
  -- the step is invertible, so its left inverse is two-sided
  have hUu : IsUnit U := ⟨⟨U, star U, h.2, h.1⟩, rfl⟩
  have hVu : IsUnit (Ring.inverse (1 + 3 * U ^ 2)) := ⟨⟨_, _, hVD, hDV⟩, rfl⟩
  have hH : IsUnit (halleyStep U) := by
    unfold halleyStep
    rw [halley_numerator_eq hU]
    exact ((hUu.pow 3).mul hD.star).mul hVu
  have hright : halleyStep U * star (halleyStep U) = 1 := by
    apply hH.mul_right_cancel
    rw [mul_assoc, hleft, mul_one, one_mul]
  exact show star (halleyStep U) * halleyStep U = 1 ∧
    halleyStep U * star (halleyStep U) = 1 from ⟨hleft, hright⟩
```

The proof turns on `linear_combination (norm := noncomm_ring)`. This tactic takes known equations with coefficients and checks that the goal differs from their combination only by algebra. Its default normaliser assumes commuting factors; `noncomm_ring` does not, so order matters. Here \(U^*U=1\) is sandwiched between \(3+(U^*)^2\) and \(3+U^2\), which removes the inner pair from \(N^*N\). What remains is
\[(3+(U^*)^2)(3+U^2)-D^*D=8-8(U^*)^2U^2,\]
and the term `- 8 * hSU` accounts for it.

**(d)** Rewrite the Newton step of a unitary without an inverse:
\[M(U)=\tfrac12(U+U^*).\]

*Solution.* \(U^{-1}=(U^*U)U^{-1}=U^*\).

```lean
/-- The Newton step of a unitary element is the average of the element and its adjoint. -/
theorem newtonStep_eq [Algebra ℂ A] {U : A} (hU : U ∈ unitary A) :
    newtonStep U = (1 / 2 : ℂ) • (U + star U) := by
  have h : star U * U = 1 ∧ U * star U = 1 := hU
  have hUu : IsUnit U := ⟨⟨U, star U, h.2, h.1⟩, rfl⟩
  have hinv : Ring.inverse U = star U := by
    calc Ring.inverse U = star U * U * Ring.inverse U := by rw [h.1, one_mul]
      _ = star U := by rw [mul_assoc, Ring.mul_inverse_cancel _ hUu, mul_one]
  rw [newtonStep, hinv]
```

**(e)** Show that the Newton step is self-adjoint:
\[M(U)^*=M(U).\]

*Solution.* The adjoint exchanges the two terms in (d) and leaves the real factor \(\tfrac12\) alone. `StarModule ℂ A` supplies the rule \((zX)^*=\bar z X^*\).

```lean
/-- In a complex star algebra the Newton step of a unitary element is self-adjoint. -/
theorem newtonStep_isSelfAdjoint [Algebra ℂ A] [StarModule ℂ A] {U : A}
    (hU : U ∈ unitary A) : IsSelfAdjoint (newtonStep U) := by
  have hc : star (1 / 2 : ℂ) = 1 / 2 := by simp
  show star (newtonStep U) = newtonStep U
  rw [newtonStep_eq hU, star_smul, hc, star_add, star_star, add_comm]

end StarRing
```

**(f)** From here to (h), \(A\) is a C*-algebra, for example the complex \(n\times n\) matrices with the operator norm. Show that \(D\) is invertible for every unitary \(U\), by way of
\[D=3U^2\bigl(1+\tfrac13(U^*)^2\bigr).\]

*Solution.* The factorisation is (a) again. Since \(\|U^*\|\le1\), the term \(\tfrac13(U^*)^2\) has norm at most \(\tfrac13\), and the Neumann series inverts the bracket. The other factors are invertible. For numbers, \(D\) vanishes only at \(\pm i/\sqrt3\), inside the unit circle.

Lean treats the zero algebra separately and gets the series from `Units.oneSub`.

```lean
section CStar

variable {A : Type*} [CStarAlgebra A]

/-- In a C*-algebra the Halley denominator `1 + 3U²` of a unitary element is invertible. -/
theorem halley_denominator_isUnit {U : A} (hU : U ∈ unitary A) :
    IsUnit (1 + 3 * U ^ 2) := by
  rcases subsingleton_or_nontrivial A with hA | hA
  · exact ⟨1, Subsingleton.elim _ _⟩
  have h : star U * U = 1 ∧ U * star U = 1 := hU
  have hUu : IsUnit U := ⟨⟨U, star U, h.2, h.1⟩, rfl⟩
  have hnorm : ‖star U‖ = 1 := by
    rw [norm_star]
    exact CStarRing.norm_of_mem_unitary hU
  have hsq : ‖star U ^ 2‖ ≤ 1 := by
    have h1 := norm_mul_le (star U) (star U)
    rw [hnorm, mul_one] at h1
    rwa [pow_two]
  have hc : ‖(-(1 / 3) : ℂ)‖ = 1 / 3 := by
    rw [norm_neg]
    norm_num
  have ht : ‖(-(1 / 3) : ℂ) • star U ^ 2‖ < 1 := by
    rw [norm_smul, hc]
    linarith
  -- Neumann series for the factor close to the identity
  have hn : IsUnit (1 - (-(1 / 3) : ℂ) • star U ^ 2) := ⟨Units.oneSub _ ht, rfl⟩
  have e3 : algebraMap ℂ A 3 = 3 := map_ofNat _ 3
  have h3 : IsUnit (algebraMap ℂ A 3) :=
    (IsUnit.mk0 (3 : ℂ) (by norm_num)).map (algebraMap ℂ A)
  have key : 1 + 3 * U ^ 2
      = algebraMap ℂ A 3 * (U ^ 2 * (1 - (-(1 / 3) : ℂ) • star U ^ 2)) := by
    rw [mul_sub, mul_one, mul_smul_comm, sq_mul_star_sq hU, ← e3,
      ← Algebra.smul_def, ← Algebra.smul_def]
    module
  rw [key]
  exact h3.mul ((hUu.pow 2).mul hn)
```

**(g)** Let \(U_0=U\) and \(U_{n+1}=H(U_n)\). Show that for every \(n\ge0\)
\[U_n^*U_n=U_nU_n^*=1.\]

*Solution.* Use induction. If \(U_n\) is unitary, (f) makes its denominator invertible and (c) makes \(U_{n+1}\) unitary. Lean writes \(U_n\) as `halleyStep^[n] U`.

```lean
/-- In a C*-algebra every Halley iterate of a unitary element is unitary. -/
theorem halley_iterate_mem_unitary {U : A} (hU : U ∈ unitary A) (n : ℕ) :
    halleyStep^[n] U ∈ unitary A := by
  induction n with
  | zero => exact hU
  | succ n ih =>
    rw [Function.iterate_succ_apply']
    exact halleyStep_mem_unitary ih (halley_denominator_isUnit ih)
```

**(h)** Determine when the Newton step of a unitary is itself unitary:
\[M(U)\text{ unitary}\iff U=U^*.\]

*Solution.* If \(M(U)\) is unitary, (e) gives \(M(U)^2=1\), so \((U+U^*)^2=4\). Then
\[(U-U^*)^*(U-U^*)=2U^*U+2UU^*-(U+U^*)^2=0,\]
and the C*-identity \(\|X^*X\|=\|X\|^2\) forces \(U=U^*\). Conversely, if \(U=U^*\), then \(M(U)=U\) by (d).

```lean
/-- In a C*-algebra the Newton step of a unitary element is unitary exactly when that
element is self-adjoint. -/
theorem newtonStep_mem_unitary_iff {U : A} (hU : U ∈ unitary A) :
    newtonStep U ∈ unitary A ↔ IsSelfAdjoint U := by
  have h : star U * U = 1 ∧ U * star U = 1 := hU
  constructor
  · intro hN
    have hN' : star (newtonStep U) * newtonStep U = 1 ∧
      newtonStep U * star (newtonStep U) = 1 := hN
    have hNN : newtonStep U * newtonStep U = 1 := by
      have h1 := hN'.1
      rwa [(newtonStep_isSelfAdjoint hU).star_eq] at h1
    have hsum : U + star U = newtonStep U + newtonStep U := by
      rw [newtonStep_eq hU]
      module
    have h4 : (U + star U) * (U + star U) = 4 := by
      rw [hsum, add_mul, mul_add, hNN]
      norm_num
    -- the difference X of U and its adjoint satisfies X*X = 0, with * the adjoint
    have hK : star (U - star U) * (U - star U) = 0 := by
      rw [star_sub, star_star]
      calc (star U - U) * (U - star U)
          = 2 * (star U * U) + 2 * (U * star U) - (U + star U) * (U + star U) := by
            noncomm_ring
        _ = 0 := by
            rw [h.1, h.2, h4]
            norm_num
    have h0 : U - star U = 0 := (CStarRing.star_mul_self_eq_zero_iff _).1 hK
    exact (sub_eq_zero.1 h0).symm
  · intro hs
    have hfix : newtonStep U = U := by
      rw [newtonStep_eq hU, hs.star_eq]
      module
    rwa [hfix]

end CStar
```

**(i)** Evaluate both steps at the imaginary unit:
\[H(i)=-i,\qquad M(i)=0.\]

*Solution.* \(H(i)=i(3-1)/(1-3)=-i\), and \(M(i)=(i-i)/2=0\).

```lean
/-- For the complex number `i`, the Halley step gives `-i` and the Newton step gives zero. -/
theorem steps_at_I :
    halleyStep Complex.I = -Complex.I ∧ newtonStep Complex.I = 0 := by
  constructor
  · rw [halleyStep, Ring.inverse_eq_inv', Complex.I_sq]
    ring
  · rw [newtonStep, Ring.inverse_eq_inv', Complex.inv_I]
    simp

end

end HalleyUnitary
```

```lean
#print axioms HalleyUnitary.newtonStep_isSelfAdjoint
#print axioms HalleyUnitary.halley_iterate_mem_unitary
#print axioms HalleyUnitary.newtonStep_mem_unitary_iff
#print axioms HalleyUnitary.steps_at_I
```

```
'HalleyUnitary.newtonStep_isSelfAdjoint' depends on axioms: [propext, Classical.choice, Quot.sound]
'HalleyUnitary.halley_iterate_mem_unitary' depends on axioms: [propext, Classical.choice, Quot.sound]
'HalleyUnitary.newtonStep_mem_unitary_iff' depends on axioms: [propext, Classical.choice, Quot.sound]
'HalleyUnitary.steps_at_I' depends on axioms: [propext, Classical.choice, Quot.sound]
```
